import Mathlib

/-!
# Regeneration in a symmetric latch with Miller coupling

A latch is a loop of two identical quasi-static inverters. Each node has capacitance Cs to ground; capacitance Ks joins the nodes. Linearised about balance, an inverter has transconductance gms, output conductance gos and, for voltages proportional to exp(st), loaded gain A(s) = −(gms−s·Ks)/(gos+s(Cs+Ks)). rd is the differential growth rate, rc the common-mode decay rate.

The square-law model assumes matched saturated transistors with gain factor kq (current prefactor kq/2), channel-length modulation parameter lq, threshold magnitude Vts, supply voltage Vsup and overdrive Vos = Vsup/2−Vts. Iinv is the current into an inverter's output node at input and output departures x and y from Vsup/2; gmm and gom are this inverter's transconductance and output conductance. Jone and Jtwo are the inverter currents into nodes 1 and 2, whose departures are xc+xd/2 and xc−xd/2 (common mode xc, difference xd). Vsq = 4(gmm−gom)/(kq·lq) is a squared voltage scale.
-/

open Real

namespace RegenerationInASymmetricLatchWith

/-- At s = −rc, with the common-mode decay rate rc = (gms + gos)/Cs, the loaded stage gain equals +1, provided its denominator is nonzero. -/
theorem loaded_gain_at_common_mode_rate_eq_one (Cs Ks gms gos rc : ℝ) (hCs : 0 < Cs) (hKs : 0 < Ks) (hgms : 0 < gms) (hgos : 0 < gos)
    (hne : gos + (-rc) * (Cs + Ks) ≠ 0) (erc : rc = (gms + gos) / Cs) :
    (-(gms - (-rc) * Ks)) / (gos + (-rc) * (Cs + Ks)) = 1 := by
  subst erc
  grind

/-- At s = rd, with the differential growth rate rd = (gms − gos)/(Cs + 2·Ks), the loaded stage gain equals −1, provided its denominator is nonzero. -/
theorem loaded_gain_at_differential_rate_eq_neg_one (Cs Ks gms gos rd : ℝ) (hCs : 0 < Cs) (hKs : 0 < Ks) (hgms : 0 < gms) (hgos : 0 < gos)
    (hne : gos + rd * (Cs + Ks) ≠ 0) (erd : rd = (gms - gos) / (Cs + 2 * Ks)) :
    (-(gms - rd * Ks)) / (gos + rd * (Cs + Ks)) = -1 := by
  subst erd
  grind

/-- At s = 0 the loaded stage gain equals the static gain −gms/gos. -/
theorem loaded_gain_at_zero_rate_eq_static_gain (Cs Ks gms gos : ℝ) (hCs : 0 < Cs) (hKs : 0 < Ks) (hgms : 0 < gms) (hgos : 0 < gos)
    (hne : gos + 0 * (Cs + Ks) ≠ 0) :
    (-(gms - 0 * Ks)) / (gos + 0 * (Cs + Ks)) = (-gms) / gos := by
  ring

/-- The square-law inverter current, pull-up minus pull-down, is exactly the linear part −gmm·x − gom·y plus the cubic term −kq·lq·x²·y, where gmm = 2·kq·(1 + lq·Vsup/2)·Vos and gom = kq·lq·Vos². -/
theorem square_law_current_eq_linear_plus_cubic (x y kq lq Vos Vts Vsup Iinv gmm gom : ℝ) (hkq : 0 < kq) (hlq : 0 < lq) (hVos : 0 < Vos)
    (hVts : 0 < Vts) (eVsup : Vsup = 2 * (Vos + Vts))
    (eIinv : Iinv = kq / 2 * ((Vsup - (Vsup / 2 + x) - Vts) ^ 2 * (1 + lq * (Vsup - (Vsup / 2 + y))) - (Vsup / 2 + x - Vts) ^ 2 * (1 + lq * (Vsup / 2 + y))))
    (egmm : gmm = 2 * kq * (1 + lq * Vsup / 2) * Vos) (egom : gom = kq * lq * Vos ^ 2) :
    Iinv = (-gmm) * x - gom * y - kq * lq * x ^ 2 * y := by
  subst egom egmm eIinv eVsup
  ring

/-- At the balanced point, the derivative of the square-law inverter current with respect to the input voltage, at fixed output voltage, is −gmm, where gmm = 2·kq·(1 + lq·Vsup/2)·Vos. -/
theorem square_law_transconductance_at_balance (kq lq Vos Vts Vsup gmm : ℝ) (hkq : 0 < kq) (hlq : 0 < lq) (hVos : 0 < Vos)
    (hVts : 0 < Vts) (eVsup : Vsup = 2 * (Vos + Vts))
    (egmm : gmm = 2 * kq * (1 + lq * Vsup / 2) * Vos) :
    deriv (fun x ↦ kq / 2 * ((2 * (Vos + Vts) - (2 * (Vos + Vts) / 2 + x) - Vts) ^ 2 * (1 + lq * (2 * (Vos + Vts) - (2 * (Vos + Vts) / 2 + 0))) - (2 * (Vos + Vts) / 2 + x - Vts) ^ 2 * (1 + lq * (2 * (Vos + Vts) / 2 + 0)))) 0 = -gmm := by
  subst egmm eVsup
  have hder : HasDerivAt (fun x ↦ kq / 2 * ((2 * (Vos + Vts) - (2 * (Vos + Vts) / 2 + x) - Vts) ^ 2 * (1 + lq * (2 * (Vos + Vts) - (2 * (Vos + Vts) / 2 + 0))) - (2 * (Vos + Vts) / 2 + x - Vts) ^ 2 * (1 + lq * (2 * (Vos + Vts) / 2 + 0)))) _ 0 :=
    (((((((hasDerivAt_id' _).const_add (2 * (Vos + Vts) / 2)).const_sub (2 * (Vos + Vts))).sub_const Vts).fun_pow 2).mul_const (1 + lq * (2 * (Vos + Vts) - (2 * (Vos + Vts) / 2 + 0)))).fun_sub (((((hasDerivAt_id' _).const_add (2 * (Vos + Vts) / 2)).sub_const Vts).fun_pow 2).mul_const (1 + lq * (2 * (Vos + Vts) / 2 + 0)))).const_mul (kq / 2)
  rw [hder.deriv]
  ring

/-- At the balanced point, the derivative of the square-law inverter current with respect to the output voltage, at fixed input voltage, is −gom, where gom = kq·lq·Vos². -/
theorem square_law_output_conductance_at_balance (kq lq Vos Vts gom : ℝ) (hkq : 0 < kq) (hlq : 0 < lq) (hVos : 0 < Vos) (hVts : 0 < Vts)
    (egom : gom = kq * lq * Vos ^ 2) :
    deriv (fun y ↦ kq / 2 * ((2 * (Vos + Vts) - (2 * (Vos + Vts) / 2 + 0) - Vts) ^ 2 * (1 + lq * (2 * (Vos + Vts) - (2 * (Vos + Vts) / 2 + y))) - (2 * (Vos + Vts) / 2 + 0 - Vts) ^ 2 * (1 + lq * (2 * (Vos + Vts) / 2 + y)))) 0 = -gom := by
  subst egom
  have hder : HasDerivAt (fun y ↦ kq / 2 * ((2 * (Vos + Vts) - (2 * (Vos + Vts) / 2 + 0) - Vts) ^ 2 * (1 + lq * (2 * (Vos + Vts) - (2 * (Vos + Vts) / 2 + y))) - (2 * (Vos + Vts) / 2 + 0 - Vts) ^ 2 * (1 + lq * (2 * (Vos + Vts) / 2 + y)))) _ 0 :=
    (((((((hasDerivAt_id' _).const_add (2 * (Vos + Vts) / 2)).const_sub (2 * (Vos + Vts))).const_mul lq).const_add 1).const_mul ((2 * (Vos + Vts) - (2 * (Vos + Vts) / 2 + 0) - Vts) ^ 2)).fun_sub (((((hasDerivAt_id' _).const_add (2 * (Vos + Vts) / 2)).const_mul lq).const_add 1).const_mul ((2 * (Vos + Vts) / 2 + 0 - Vts) ^ 2))).const_mul (kq / 2)
  rw [hder.deriv]
  ring

/-- In the square-law model, the difference Jone − Jtwo of the two inverter currents is the linear term (gmm − gom)·xd multiplied by the factor 1 + (4·xc² − xd²)/Vsq. -/
theorem square_law_difference_of_node_currents (xd xc kq lq Vos Vts Jone Jtwo Vsup gmm gom Vsq : ℝ) (hkq : 0 < kq) (hlq : 0 < lq)
    (hVos : 0 < Vos) (hVts : 0 < Vts) (hne : Vsq ≠ 0)
    (eJone : Jone = kq / 2 * ((2 * (Vos + Vts) - (2 * (Vos + Vts) / 2 + (xc - xd / 2)) - Vts) ^ 2 * (1 + lq * (2 * (Vos + Vts) - (2 * (Vos + Vts) / 2 + (xc + xd / 2)))) - (2 * (Vos + Vts) / 2 + (xc - xd / 2) - Vts) ^ 2 * (1 + lq * (2 * (Vos + Vts) / 2 + (xc + xd / 2)))))
    (eJtwo : Jtwo = kq / 2 * ((2 * (Vos + Vts) - (2 * (Vos + Vts) / 2 + (xc + xd / 2)) - Vts) ^ 2 * (1 + lq * (2 * (Vos + Vts) - (2 * (Vos + Vts) / 2 + (xc - xd / 2)))) - (2 * (Vos + Vts) / 2 + (xc + xd / 2) - Vts) ^ 2 * (1 + lq * (2 * (Vos + Vts) / 2 + (xc - xd / 2)))))
    (eVsup : Vsup = 2 * (Vos + Vts)) (egmm : gmm = 2 * kq * (1 + lq * Vsup / 2) * Vos)
    (egom : gom = kq * lq * Vos ^ 2) (eVsq : Vsq = 4 * (gmm - gom) / (kq * lq)) :
    Jone - Jtwo = (gmm - gom) * xd * (1 + (4 * xc ^ 2 - xd ^ 2) / Vsq) := by
  subst eVsq egom egmm eVsup eJtwo eJone
  grind

/-- In the square-law model, the mean of the two inverter currents is −xc times the voltage-dependent conductance gmm + gom + kq·lq·(xc² − xd²/4). -/
theorem square_law_mean_of_node_currents (xd xc kq lq Vos Vts Jone Jtwo Vsup gmm gom : ℝ) (hkq : 0 < kq) (hlq : 0 < lq)
    (hVos : 0 < Vos) (hVts : 0 < Vts)
    (eJone : Jone = kq / 2 * ((2 * (Vos + Vts) - (2 * (Vos + Vts) / 2 + (xc - xd / 2)) - Vts) ^ 2 * (1 + lq * (2 * (Vos + Vts) - (2 * (Vos + Vts) / 2 + (xc + xd / 2)))) - (2 * (Vos + Vts) / 2 + (xc - xd / 2) - Vts) ^ 2 * (1 + lq * (2 * (Vos + Vts) / 2 + (xc + xd / 2)))))
    (eJtwo : Jtwo = kq / 2 * ((2 * (Vos + Vts) - (2 * (Vos + Vts) / 2 + (xc + xd / 2)) - Vts) ^ 2 * (1 + lq * (2 * (Vos + Vts) - (2 * (Vos + Vts) / 2 + (xc - xd / 2)))) - (2 * (Vos + Vts) / 2 + (xc + xd / 2) - Vts) ^ 2 * (1 + lq * (2 * (Vos + Vts) / 2 + (xc - xd / 2)))))
    (eVsup : Vsup = 2 * (Vos + Vts)) (egmm : gmm = 2 * kq * (1 + lq * Vsup / 2) * Vos)
    (egom : gom = kq * lq * Vos ^ 2) :
    (Jone + Jtwo) / 2 = (-(gmm + gom + kq * lq * (xc ^ 2 - xd ^ 2 / 4))) * xc := by
  subst egom egmm eVsup eJtwo eJone
  ring

end RegenerationInASymmetricLatchWith
